import Mathlib

/-!
# Virtual nitrogen pressure of partly decomposed ammonia

Pure NH₃ is fed, and a fraction x of it has decomposed into N₂ and H₂. The gas is an ideal mixture and need not be in equilibrium. Its mole fractions are yA for NH₃, yN for N₂ and yH for H₂. The total pressure divided by the standard pressure is q, and n is the equilibrium constant of 2 NH₃ → N₂ + 3 H₂.

A solid can take up nitrogen atoms from NH₃ while the hydrogen leaves as H₂. The virtual nitrogen pressure is the pressure of N₂ that would offer nitrogen atoms at the same chemical potential. Divided by the standard pressure, it is taken as n (q yA)² / (q yH)³.
-/

open Real

namespace VirtualNitrogenPressureOfPartlyDecomposed

/-- The mole fractions of NH₃, N₂ and H₂, expressed through the decomposed fraction, add up to 1. -/
theorem mole_fractions_sum_to_one (x yA yH yN : ℝ) (hx : 0 < x) (eyA : yA = (1 - x) / (1 + x))
    (eyH : yH = 3 * x / (2 * (1 + x))) (eyN : yN = x / (2 * (1 + x))) :
    yA + yN + yH = 1 := by
  subst eyN eyH eyA
  field_simp
  ring

/-- The partly decomposed gas contains three hydrogen atoms per nitrogen atom. -/
theorem hydrogen_to_nitrogen_atom_ratio_eq_three (x yA yH yN : ℝ) (hx : 0 < x) (hne : yA + 2 * yN ≠ 0) (eyA : yA = (1 - x) / (1 + x))
    (eyH : yH = 3 * x / (2 * (1 + x))) (eyN : yN = x / (2 * (1 + x))) :
    (3 * yA + 2 * yH) / (yA + 2 * yN) = 3 := by
  subst eyN eyH eyA
  field_simp

/-- The virtual nitrogen pressure, divided by the standard pressure, equals 8n(1 − x)²(1 + x) / (27q x³). -/
theorem virtual_nitrogen_pressure_from_decomposed_fraction (n q x yA yH : ℝ) (hn : 0 < n) (hq : 0 < q) (hx : 0 < x) (eyA : yA = (1 - x) / (1 + x))
    (eyH : yH = 3 * x / (2 * (1 + x))) :
    n * (q * yA) ^ 2 / (q * yH) ^ 3 = 8 * n * (1 - x) ^ 2 * (1 + x) / (27 * q * x ^ 3) := by
  subst eyH eyA
  field_simp
  ring

/-- The ratio of the virtual nitrogen pressure to the actual partial pressure of N₂ equals 16n(1 − x²)² / (27q² x⁴). -/
theorem virtual_to_actual_nitrogen_pressure_ratio (n q x yA yH yN : ℝ) (hn : 0 < n) (hq : 0 < q) (hx : 0 < x)
    (eyA : yA = (1 - x) / (1 + x)) (eyH : yH = 3 * x / (2 * (1 + x)))
    (eyN : yN = x / (2 * (1 + x))) :
    n * (q * yA) ^ 2 / ((q * yH) ^ 3 * q * yN) = 16 * n * (1 - x ^ 2) ^ 2 / (27 * q ^ 2 * x ^ 4) := by
  subst eyN eyH eyA
  field_simp
  ring

end VirtualNitrogenPressureOfPartlyDecomposed
